import Mathlib

/-!
# Algebra for the field of a fast electron crossing a dielectric face

An electron of charge −e moves along z at constant speed v and crosses the flat face z = 0 between two media. The fields are quasi-static, and each medium has a local dielectric function relative to vacuum: e1 for z < 0 and e2 for z > 0, both taken here as real and positive. At frequency ω and wavevector q > 0 parallel to the face, with k = ω/v, the potential is −(Am/e1)·exp(ikz) − Bc·exp(qz) for z < 0 and −(Am/e2)·exp(ikz) − Cc·exp(−qz) for z > 0. Here Am = e/(ε₀v(q² + k²)), with ε₀ the vacuum permittivity, and Bc and Cc belong to the fields that decay away from the face. When one medium is vacuum, ep is the dielectric function of the other, also real and positive.
-/

open Real

namespace AlgebraForTheFieldOfA

/-- Given the expressions for the coefficients Bc and Cc of the two decaying fields, their sum is −Am·(e2 − e1)²/(e1·e2·(e1 + e2)). -/
theorem sum_of_decaying_field_coefficients (e1 e2 Am Bc Cc : ℝ) (he1 : 0 < e1) (he2 : 0 < e2) (hAm : 0 < Am)
    (eBc : Bc = (-Am) * (e2 - e1) / (e1 * (e1 + e2)))
    (eCc : Cc = Am * (e2 - e1) / (e2 * (e1 + e2))) :
    Bc + Cc = (-Am) * (e2 - e1) ^ 2 / (e1 * e2 * (e1 + e2)) := by
  subst eCc eBc
  field_simp
  ring

/-- For a face between vacuum and a medium with dielectric function ep, the factor (ep − 1)²/(ep·(ep + 1)) equals 1 + 1/ep − 4/(ep + 1). -/
theorem vacuum_face_factor_partial_fractions (ep : ℝ) (hep : 0 < ep) :
    (ep - 1) ^ 2 / (ep * (ep + 1)) = 1 + 1 / ep - 4 / (ep + 1) := by
  field_simp
  ring

end AlgebraForTheFieldOfA
